import Mathlib

/-!
# Number and charge parts of the diffraction intensity of a molten 1:1 salt

A homogeneous, isotropic molten 1:1 salt scatters singly and statically; bp and bm are the real coherent scattering lengths of cations and anions. At one nonzero wave number, spp, smm and spm are the cation–cation, anion–anion and cation–anion partial structure factors (1, 1 and 0 for uncorrelated ions). The coherent intensity per ion is taken as I = (bp²·spp + bm²·smm + 2·bp·bm·spm)/2. The number, number–charge and charge structure factors are S_NN = (spp + smm + 2·spm)/2, S_NZ = (spp − smm)/2 and S_ZZ = (spp + smm − 2·spm)/2.

With x = bp/bm, the reduced intensity I/bm² is J(x) = (x²·spp + 2·x·spm + smm)/2. Three samples differing only in cation isotopes have x = 1/2, 1 and 3/2 and are assumed to share the same partial structure factors. The theorems are algebraic identities with these expressions written out.
-/

open Real

namespace NumberAndChargePartsOfThe

/-- The coherent intensity per ion is the sum of a number term, a cross term and a charge term: I = b²·S_NN + 2·b·d·S_NZ + d²·S_ZZ, where b = (bp + bm)/2 and d = (bp − bm)/2. -/
theorem intensity_splits_into_number_cross_and_charge_terms (spp smm spm bp bm : ℝ) :
    (bp ^ 2 * spp + bm ^ 2 * smm + 2 * bp * bm * spm) / 2 = ((bp + bm) / 2) ^ 2 * (spp + smm + 2 * spm) / 2 + 2 * ((bp + bm) / 2) * ((bp - bm) / 2) * (spp - smm) / 2 + ((bp - bm) / 2) ^ 2 * (spp + smm - 2 * spm) / 2 := by
  ring

/-- The reduced intensities of the three samples give the charge structure factor as S_ZZ = 10·J(1/2) − 15·J(1) + 6·J(3/2). -/
theorem charge_structure_factor_from_three_intensities (spp smm spm : ℝ) :
    10 * (((1 / 2) ^ 2 * spp + 2 * (1 / 2) * spm + smm) / 2) - 15 * ((1 ^ 2 * spp + 2 * 1 * spm + smm) / 2) + 6 * (((3 / 2) ^ 2 * spp + 2 * (3 / 2) * spm + smm) / 2) = (spp + smm - 2 * spm) / 2 := by
  ring

/-- The cation–cation structure factor is four times the second difference of the three reduced intensities: spp = 4·(J(1/2) − 2·J(1) + J(3/2)). -/
theorem cation_structure_factor_from_three_intensities (spp smm spm : ℝ) :
    4 * (((1 / 2) ^ 2 * spp + 2 * (1 / 2) * spm + smm) / 2 - 2 * ((1 ^ 2 * spp + 2 * 1 * spm + smm) / 2) + ((3 / 2) ^ 2 * spp + 2 * (3 / 2) * spm + smm) / 2) = spp := by
  ring

/-- The reduced intensities of the three samples give the anion–anion structure factor as smm = 2·(3·J(1/2) − 3·J(1) + J(3/2)). -/
theorem anion_structure_factor_from_three_intensities (spp smm spm : ℝ) :
    2 * (3 * (((1 / 2) ^ 2 * spp + 2 * (1 / 2) * spm + smm) / 2) - 3 * ((1 ^ 2 * spp + 2 * 1 * spm + smm) / 2) + ((3 / 2) ^ 2 * spp + 2 * (3 / 2) * spm + smm) / 2) = smm := by
  ring

end NumberAndChargePartsOfThe
